import Mathlib

/-!
# Two-centre LCAO with overlap: level shifts, the equivalent orthogonal model and the Coulomb integral of H₂⁺

One electron with Hamiltonian Ĥ moves between fixed nuclei A and B. Its wave function is coA·χA + coB·χB, with real normalised atomic orbitals χA, χB. Here sv is the overlap S = ⟨χA|χB⟩, with 0<S<1; bv is the resonance integral β = ⟨χA|Ĥ|χB⟩; abar is the mean ᾱ of the on-site energies ⟨χA|Ĥ|χA⟩ and ⟨χB|Ĥ|χB⟩. Adding a constant C (Csh) to Ĥ turns ᾱ into ᾱ+C and β into β+CS.

For equivalent centres, av is the common on-site energy α, and gv is the reduced resonance integral γ = β−αS. The levels of the orbitals χA±χB are taken as given: E± = (α±β)/(1±S).

For H₂⁺, with hydrogen 1s orbitals and atomic units, Rr is the distance R between the protons, and rB is the electron's distance from B.
-/

open Real

namespace TwoCentreLcaoWithOverlapLevel

/-- The squared norm coA² + coB² + 2S·coA·coB of the wave function equals (coA + S·coB)² + (1 − S²)·coB². -/
theorem squared_norm_completed_square (coA coB sv : ℝ) (hsv : 0 < sv) :
    coA ^ 2 + coB ^ 2 + 2 * sv * coA * coB = (coA + sv * coB) ^ 2 + (1 - sv ^ 2) * coB ^ 2 := by
  ring

/-- The reduced resonance integral β − ᾱS is unchanged when ᾱ is replaced by ᾱ + C and β by β + CS. -/
theorem reduced_resonance_integral_independent_of_energy_zero (bv abar Csh sv : ℝ) (hsv : 0 < sv) :
    bv + Csh * sv - (abar + Csh) * sv = bv - abar * sv := by
  ring

/-- At the symmetric level E₊ = (α + β)/(1 + S), the coupling β − SE₊ equals (β − αS)/(1 + S). -/
theorem coupling_at_symmetric_level (bv av sv : ℝ) (hsv : 0 < sv) :
    bv - sv * (av + bv) / (1 + sv) = (bv - av * sv) / (1 + sv) := by
  field_simp
  ring

/-- At the antisymmetric level E₋ = (α − β)/(1 − S), the coupling β − SE₋ equals (β − αS)/(1 − S). -/
theorem coupling_at_antisymmetric_level (bv av sv : ℝ) (hsv : 0 < sv) (hne : 1 - sv ≠ 0) :
    bv - sv * (av - bv) / (1 - sv) = (bv - av * sv) / (1 - sv) := by
  field_simp
  ring

/-- The shift E₊ − α of the symmetric level from the on-site energy equals (β − αS)/(1 + S). -/
theorem symmetric_level_shift (bv av sv : ℝ) (hsv : 0 < sv) :
    (av + bv) / (1 + sv) - av = (bv - av * sv) / (1 + sv) := by
  field_simp
  ring

/-- The shift E₋ − α of the antisymmetric level from the on-site energy equals −(β − αS)/(1 − S). -/
theorem antisymmetric_level_shift (bv av sv : ℝ) (hsv : 0 < sv) (hne : 1 - sv ≠ 0) :
    (av - bv) / (1 - sv) - av = (-(bv - av * sv)) / (1 - sv) := by
  field_simp
  ring

/-- The two level shifts γ/(1 + S) and −γ/(1 − S) add up to −2γS/(1 − S²). -/
theorem sum_of_level_shifts (gv sv : ℝ) (hsv : 0 < sv) (hne : 1 - sv ≠ 0) (hne1 : 1 - sv ^ 2 ≠ 0) :
    gv / (1 + sv) - gv / (1 - sv) = (-2) * gv * sv / (1 - sv ^ 2) := by
  field_simp
  ring

/-- The half sum (E₊ + E₋)/2, which is the on-site energy of the equivalent orthogonal two-site model, equals α − (β − αS)S/(1 − S²). -/
theorem half_sum_of_levels (bv av sv : ℝ) (hsv : 0 < sv) (hne : 1 - sv ≠ 0) (hne1 : 1 - sv ^ 2 ≠ 0) :
    ((av + bv) / (1 + sv) + (av - bv) / (1 - sv)) / 2 = av - (bv - av * sv) * sv / (1 - sv ^ 2) := by
  field_simp
  ring

/-- The half difference (E₊ − E₋)/2, which is the resonance integral of the equivalent orthogonal two-site model, equals (β − αS)/(1 − S²). -/
theorem half_difference_of_levels (bv av sv : ℝ) (hsv : 0 < sv) (hne : 1 - sv ≠ 0) (hne1 : 1 - sv ^ 2 ≠ 0) :
    ((av + bv) / (1 + sv) - (av - bv) / (1 - sv)) / 2 = (bv - av * sv) / (1 - sv ^ 2) := by
  field_simp
  ring

/-- The Coulomb integral ⟨χA|1/rB|χA⟩ of H₂⁺ has the parts [1 − (1 + 2R + 2R²)exp(−2R)]/R and (1 + 2R)exp(−2R), taken as given, from inside and outside the sphere of radius R about A. For R > 0 they add up to 1/R − (1 + 1/R)exp(−2R). -/
theorem coulomb_integral_inner_and_outer_parts_sum (Rr : ℝ) (hRr : 0 < Rr) :
    (1 - (1 + 2 * Rr + 2 * Rr ^ 2) * exp ((-2) * Rr)) / Rr + (1 + 2 * Rr) * exp ((-2) * Rr) = 1 / Rr - (1 + 1 / Rr) * exp ((-2) * Rr) := by
  field_simp
  ring

end TwoCentreLcaoWithOverlapLevel
